import Mathlib

/-!
# Fluorine balance and loading in a tungsten etch-back

A fluorine plasma etches a tungsten film back until tungsten remains in the vias alone. The chamber is well mixed, fluorine atoms are produced at a constant rate, all their losses are first order in their density, and the etch rate is proportional to this density.

gg is the number of F atoms produced per unit volume and time, and ta is the lifetime of an F atom without exposed tungsten. At time t the F-atom density is nt, and at time zero it is y0. x is the exposed tungsten area divided by the area at which tungsten consumes as many F atoms as all other losses together. In the first theorem this exposed area is constant in time. In the second, x refers to the full film before clearing, and p is the fraction of that area still exposed as via tops after clearing.
-/

open Real

namespace FluorineBalanceAndLoadingInA

/-- The F-atom density that relaxes exponentially from y0 to gg·ta/(1 + x), with time constant ta/(1 + x), satisfies the balance equation. Its time derivative is the production gg minus the loss nt/ta to other channels and the loss x·nt/ta to tungsten. -/
theorem fluorine_density_satisfies_balance (t ta x gg y0 nt : ℝ) (ht : 0 < t) (hta : 0 < ta) (hx : 0 < x) (hgg : 0 < gg)
    (hy0 : 0 < y0)
    (ent : nt = gg * ta / (1 + x) + (y0 - gg * ta / (1 + x)) * exp ((-(1 + x)) * t / ta)) :
    deriv (fun t ↦ gg * ta / (1 + x) + (y0 - gg * ta / (1 + x)) * exp ((-(1 + x)) * t / ta)) t = gg - nt / ta - x * nt / ta := by
  subst ent
  have hder : HasDerivAt (fun t ↦ gg * ta / (1 + x) + (y0 - gg * ta / (1 + x)) * exp ((-(1 + x)) * t / ta)) _ t :=
    ((((hasDerivAt_id' _).const_mul (-(1 + x))).div_const ta).exp.const_mul (y0 - gg * ta / (1 + x))).const_add (gg * ta / (1 + x))
  rw [hder.deriv]
  field_simp
  ring

/-- The ratio of the steady etch rate after clearing to the one before clearing, (1 + x)/(1 + p·x), has the derivative (1 − p)/(1 + p·x)² with respect to x. -/
theorem deriv_etch_rate_ratio_wrt_area_ratio (x p : ℝ) (hx : 0 < x) (hp : 0 < p) :
    deriv (fun x ↦ (1 + x) / (1 + p * x)) x = (1 - p) / (1 + p * x) ^ 2 := by
  have hder : HasDerivAt (fun x ↦ (1 + x) / (1 + p * x)) _ x :=
    ((hasDerivAt_id' _).const_add 1).fun_div (((hasDerivAt_id' _).const_mul p).const_add 1) (by positivity)
  rw [hder.deriv]
  ring

end FluorineBalanceAndLoadingInA
